import Mathlib

/-!
# Identical fans in series or in parallel: the crossover at load number 1 + 1/n

A bank of n identical, independent fans drives air steadily, at constant density and without leaks, through a system with pressure drop KV² at volume flow V. Each fan gives the pressure rise P₀[1−(q/V₀)²] at its own flow q; P₀ is its shut-off pressure, V₀ its free-delivery flow. In series the pressure rises add; in parallel the flows add. Balancing pressures gives (V₀/V)² = 1+kap for one fan, 1+kap/n in series (flow Vₛ), and 1/n²+kap in parallel (flow Vₚ).

In the theorems, n is treated as a positive real number, kap = KV₀²/P₀ is the load number, and x = V/V₀ is the scaled total flow through the bank. The extra load z = K_d·V₀²/P₀ comes from ducting that adds K_d to K in parallel mounting only. Flows are in units of V₀, pressures in units of P₀.
-/

open Real

namespace IdenticalFansInSeriesOrIn

/-- At the total flow n/√(1 + n²·kap), shared equally by n parallel fans, the pressure rise of each fan equals kap·n²/(1 + n²·kap), the pressure drop of the system at that flow. -/
theorem parallel_fan_rise_eq_system_drop (n kap : ℝ) (hn : 0 < n) (hkap : 0 < kap) :
    1 - (n / √(1 + n ^ 2 * kap) / n) ^ 2 = kap * n ^ 2 / (1 + n ^ 2 * kap) := by
  field_simp
  rw [Real.sq_sqrt (by positivity)]
  ring

/-- Going from one fan to n fans in series lowers (V₀/V)² by kap·(1 − 1/n). -/
theorem single_fan_minus_series_inverse_square_flow (n kap : ℝ) (hn : 0 < n) (hkap : 0 < kap) :
    1 + kap - (1 + kap / n) = kap * (1 - 1 / n) := by
  ring

/-- The difference (V₀/Vₛ)² − (V₀/Vₚ)² between series and parallel mounting factors as (1 − 1/n)(1 + 1/n − kap). -/
theorem series_minus_parallel_inverse_square_flow (n kap : ℝ) (hn : 0 < n) (hkap : 0 < kap) :
    (n + kap) / n - (1 + n ^ 2 * kap) / n ^ 2 = (1 - 1 / n) * (1 + 1 / n - kap) := by
  field_simp
  ring

/-- The squared flow ratio (Vₚ/Vₛ)² = n(n + kap)/(1 + n²·kap) has the derivative n(1 − n³)/(1 + n²·kap)² with respect to the load number. -/
theorem deriv_squared_flow_ratio_wrt_load (n kap : ℝ) (hn : 0 < n) (hkap : 0 < kap) :
    deriv (fun kap ↦ n * (n + kap) / (1 + n ^ 2 * kap)) kap = n * (1 - n ^ 3) / (1 + n ^ 2 * kap) ^ 2 := by
  have hder : HasDerivAt (fun kap ↦ n * (n + kap) / (1 + n ^ 2 * kap)) _ kap :=
    (((hasDerivAt_id' _).const_add n).const_mul n).fun_div (((hasDerivAt_id' _).const_mul (n ^ 2)).const_add 1) (by positivity)
  rw [hder.deriv]
  ring

/-- At the same total flow x, the pressure rise of the series bank minus that of the parallel bank is (n − 1) − (n − 1/n²)x². -/
theorem pressure_gap_expanded (n x : ℝ) (hn : 0 < n) (hx : 0 < x) :
    n * (1 - x ^ 2) - (1 - (x / n) ^ 2) = n - 1 - (n - 1 / n ^ 2) * x ^ 2 := by
  ring

/-- At the same total flow x, the pressure rise of the series bank minus that of the parallel bank factors as (n − 1)[1 − (n² + n + 1)x²/n²]. -/
theorem pressure_gap_factored (n x : ℝ) (hn : 0 < n) (hx : 0 < x) :
    n * (1 - x ^ 2) - (1 - (x / n) ^ 2) = (n - 1) * (1 - (n ^ 2 + n + 1) * x ^ 2 / n ^ 2) := by
  field_simp
  ring

/-- At the total flow n/√(n² + n + 1), the parallel bank gives the pressure rise n(n + 1)/(n² + n + 1). -/
theorem parallel_pressure_at_crossing_flow (n : ℝ) (hn : 0 < n) :
    1 - (n / √(n ^ 2 + n + 1) / n) ^ 2 = n * (n + 1) / (n ^ 2 + n + 1) := by
  field_simp
  rw [Real.sq_sqrt (by positivity)]
  ring

/-- At the flow n/√(n² + n + 1), the series bank gives the pressure rise n(n + 1)/(n² + n + 1), the same as the parallel bank. -/
theorem series_pressure_at_crossing_flow (n : ℝ) (hn : 0 < n) :
    n * (1 - (n / √(n ^ 2 + n + 1)) ^ 2) = n * (n + 1) / (n ^ 2 + n + 1) := by
  field_simp
  rw [Real.sq_sqrt (by positivity)]
  ring

/-- At the crossing point of the two bank characteristics, pressure divided by squared flow is 1 + 1/n. This is the load number of the system curve through that point. -/
theorem load_number_through_crossing_point (n : ℝ) (hn : 0 < n) :
    (1 - (n / √(n ^ 2 + n + 1) / n) ^ 2) / (n / √(n ^ 2 + n + 1)) ^ 2 = 1 + 1 / n := by
  field_simp
  rw [Real.sq_sqrt (by positivity)]
  ring

/-- At the load number 1 + 1/n, series mounting gives (V₀/Vₛ)² = (n² + n + 1)/n². -/
theorem series_inverse_square_flow_at_threshold (n : ℝ) (hn : 0 < n) :
    1 + (1 + 1 / n) / n = (n ^ 2 + n + 1) / n ^ 2 := by
  field_simp
  ring

/-- At the load number 1 + 1/n, parallel mounting gives (V₀/Vₚ)² = (n² + n + 1)/n². -/
theorem parallel_inverse_square_flow_at_threshold (n : ℝ) (hn : 0 < n) :
    1 / n ^ 2 + (1 + 1 / n) = (n ^ 2 + n + 1) / n ^ 2 := by
  field_simp
  ring

/-- With the extra duct load z in parallel mounting only, and n ≠ 1, the difference (V₀/Vₛ)² − (V₀/Vₚ)² factors as (1 − 1/n)(1 + 1/n − n·z/(n − 1) − kap). -/
theorem series_minus_parallel_inverse_square_flow_with_duct_loss (n kap z : ℝ) (hn : 0 < n) (hkap : 0 < kap) (hz : 0 < z) (hne : n - 1 ≠ 0) :
    1 + kap / n - (1 / n ^ 2 + kap + z) = (1 - 1 / n) * (1 + 1 / n - n * z / (n - 1) - kap) := by
  field_simp
  ring

end IdenticalFansInSeriesOrIn
